import Mathlib

/-!
# Elastic energy of a strained film on a thin compliant substrate

A film of thickness hf lies on a substrate of thickness hs. The stack is held flat, its outer faces are free of traction, and no lateral force acts on its edges. Both layers are linear elastic and isotropic, with the same shear modulus mu and Poisson ratio nu, and strains are small. In a uniformly strained layer, ex and ey are the in-plane normal strains, ez is the strain along the interface normal, and q is the elastic energy per volume at zero normal stress. The lattice misfit not taken up by dislocations is mx along x and my along y; it equals the substrate strain minus the film strain. The film strains that balance the in-plane forces are exm and eym. The length Hh is hf·hs/(hf + hs).
-/

open Real

namespace ElasticEnergyOfAStrainedFilm

/-- The derivative of the elastic energy density with respect to the normal strain ez, which is the normal stress, vanishes at ez = −nu·(ex + ey)/(1 − nu). -/
theorem normal_stress_eq_zero_at_transverse_strain (mu nu ex ey : ℝ) (hmu : 0 < mu) (hnu : 0 < nu) (hne : 1 - nu ≠ 0)
    (hne1 : 1 - 2 * nu ≠ 0) :
    deriv (fun ez ↦ mu * (ex ^ 2 + ey ^ 2 + ez ^ 2) + mu * nu / (1 - 2 * nu) * (ex + ey + ez) ^ 2) ((-nu) * (ex + ey) / (1 - nu)) = 0 := by
  have hder : HasDerivAt (fun ez ↦ mu * (ex ^ 2 + ey ^ 2 + ez ^ 2) + mu * nu / (1 - 2 * nu) * (ex + ey + ez) ^ 2) _ ((-nu) * (ex + ey) / (1 - nu)) :=
    ((((hasDerivAt_id' _).fun_pow 2).const_add (ex ^ 2 + ey ^ 2)).const_mul mu).fun_add ((((hasDerivAt_id' _).const_add (ex + ey)).fun_pow 2).const_mul (mu * nu / (1 - 2 * nu)))
  rw [hder.deriv]
  grind

/-- With the normal strain equal to −nu·(ex + ey)/(1 − nu), the elastic energy density takes the plane-stress form q = mu/(1 − nu)·(ex² + ey² + 2·nu·ex·ey). -/
theorem energy_density_eq_plane_stress_form (mu nu ex ey q : ℝ) (hmu : 0 < mu) (hnu : 0 < nu) (hne : 1 - nu ≠ 0)
    (hne1 : 1 - 2 * nu ≠ 0) (eq : q = mu / (1 - nu) * (ex ^ 2 + ey ^ 2 + 2 * nu * ex * ey)) :
    mu * (ex ^ 2 + ey ^ 2 + ((-nu) * (ex + ey) / (1 - nu)) ^ 2) + mu * nu / (1 - 2 * nu) * (ex + ey + (-nu) * (ex + ey) / (1 - nu)) ^ 2 = q := by
  subst eq
  grind

/-- For the film strains exm = −hs·mx/(hf + hs) and eym = −hs·my/(hf + hs), the elastic energy of both layers per interface area equals Hh times the plane-stress energy density evaluated at the strains mx and my. -/
theorem elastic_energy_of_shared_misfit (mu hf hs nu mx my Hh exm eym : ℝ) (hmu : 0 < mu) (hhf : 0 < hf) (hhs : 0 < hs)
    (hnu : 0 < nu) (hne : 1 - nu ≠ 0) (eHh : Hh = hf * hs / (hf + hs))
    (eexm : exm = (-hs) * mx / (hf + hs)) (eeym : eym = (-hs) * my / (hf + hs)) :
    hf * (mu / (1 - nu) * (exm ^ 2 + eym ^ 2 + 2 * nu * exm * eym)) + hs * (mu / (1 - nu) * ((exm + mx) ^ 2 + (eym + my) ^ 2 + 2 * nu * (exm + mx) * (eym + my))) = Hh * (mu / (1 - nu) * (mx ^ 2 + my ^ 2 + 2 * nu * mx * my)) := by
  subst eeym eexm eHh
  field_simp
  ring

/-- The derivative of the length hf·hs/(hf + hs) with respect to the film thickness hf, at fixed substrate thickness, is hs²/(hf + hs)². -/
theorem deriv_effective_thickness_wrt_film_thickness (hf hs : ℝ) (hhf : 0 < hf) (hhs : 0 < hs) :
    deriv (fun hf ↦ hf * hs / (hf + hs)) hf = hs ^ 2 / (hf + hs) ^ 2 := by
  have hder : HasDerivAt (fun hf ↦ hf * hs / (hf + hs)) _ hf :=
    ((hasDerivAt_id' _).mul_const hs).fun_div ((hasDerivAt_id' _).add_const hs) (by positivity)
  rw [hder.deriv]
  ring

end ElasticEnergyOfAStrainedFilm
